import Mathlib

/-!
# The Lorentz gas: volume parameter, scattering by a disc, and diffusion coefficient

A classical point particle of speed v reflects elastically from fixed discs (two dimensions) or spheres (three dimensions) of radius a. Their centres are Poisson distributed with number density n, and they may overlap. The mean free path is ℓ = 1/(2na) for discs and ℓ = 1/(nπa²) for spheres. The volume parameter φ is n times the area or volume of one scatterer.

For a disc, th is the deflection angle θ, with 0 < θ < 2π. The signed impact parameter b = a cos(θ/2) is taken uniform over the cross-section 2a.

In the Boltzmann–Grad limit (a → 0 at fixed ℓ), the diffusion coefficient in dimension d is D = vℓ/(d(1 − g)), where g is the mean cosine of the deflection angle, −1/3 for discs. This formula and this value of g are taken as given.
-/

open Real

namespace TheLorentzGasVolumeParameterScattering

/-- For discs, the volume parameter φ = nπa² equals πa/(2ℓ), where ℓ = 1/(2na) is the mean free path. -/
theorem disc_volume_parameter_in_terms_of_mean_free_path (a n : ℝ) (ha : 0 < a) (hn : 0 < n) :
    n * π * a ^ 2 = π * a / (2 * (1 / (2 * n * a))) := by
  field_simp

/-- For spheres, the volume parameter φ = 4πna³/3 equals 4a/(3ℓ), where ℓ = 1/(nπa²) is the mean free path. -/
theorem sphere_volume_parameter_in_terms_of_mean_free_path (a n : ℝ) (ha : 0 < a) (hn : 0 < n) :
    n * 4 * π * a ^ 3 / 3 = 4 * a / (3 * (1 / (n * π * a ^ 2))) := by
  field_simp

/-- For a disc with signed impact parameter b = a cos(θ/2), the quantity −(db/dθ)/(2a), which for 0 < θ < 2π is the probability density of the deflection angle, equals sin(θ/2)/4, whatever the radius a. -/
theorem disc_deflection_density_from_impact_parameter (a th : ℝ) (ha : 0 < a) :
    (-deriv (fun th ↦ a * cos (th / 2)) th) / (2 * a) = sin (th / 2) / 4 := by
  have hder : HasDerivAt (fun th ↦ a * cos (th / 2)) _ th :=
    ((hasDerivAt_id' _).div_const 2).cos.const_mul a
  rw [hder.deriv]
  field_simp
  ring

/-- For discs, multiplying vℓ/2 = v/(4na) by the factor 1/(1 − g) = 3/4 gives 3v/(16na). -/
theorem disc_diffusion_coefficient_from_backscattering_factor (a v n : ℝ) (ha : 0 < a) (hv : 0 < v) (hn : 0 < n) :
    3 / 4 * v / (4 * n * a) = 3 * v / (16 * n * a) := by
  ring

end TheLorentzGasVolumeParameterScattering
